import Mathlib

/-!
# Sidewall scattering in a metal line with a hexagonal Fermi cylinder

A metal with layer spacing ds has one spin-degenerate band, whose Fermi surface is a regular hexagonal cylinder with centre-to-side distance ks. Degenerate electrons obey the linearised Boltzmann equation with one relaxation time and mean free path λ. They flow along a line of width ws, whose sidewalls reflect a fraction ps specularly and re-emit the rest in equilibrium. ys is the distance from one wall.

For a facet whose velocity makes angle θ with the line, ls = λ|sin θ| is the recovery distance. φ₊ or φ₋ (motion toward larger or smaller ys) is the fraction of its bulk current carried at ys. Their width average is 1−(1−ps)(ls/ws)S, with crossing factor S = (1−qs)/(1−ps·qs) and collision-free crossing probability qs = exp(−ws/ls).

In the last theorem, qs instead denotes the fractional conductivity loss 1−σ/σ₀ relative to the bulk.
-/

open Real

namespace SidewallScatteringInAMetalLine

/-- The electron density of the filled hexagonal cylinder is 2/(2π)³ times its cross-section 2√3·ks² times its height 2π/ds. Its derivative with respect to ks is 6·ks/(√3·π²·ds). -/
theorem electron_density_deriv_fermi_wavevector (ks ds : ℝ) (hks : 0 < ks) (hds : 0 < ds) :
    deriv (fun ks ↦ 2 / (2 * π) ^ 3 * 2 * √3 * ks ^ 2 * 2 * π / ds) ks = 6 * ks / (√3 * π ^ 2 * ds) := by
  have hder : HasDerivAt (fun ks ↦ 2 / (2 * π) ^ 3 * 2 * √3 * ks ^ 2 * 2 * π / ds) _ ks :=
    (((((hasDerivAt_id' _).fun_pow 2).const_mul (2 / (2 * π) ^ 3 * 2 * √3)).mul_const 2).mul_const π).div_const ds
  rw [hder.deriv]
  field_simp
  rw [Real.sq_sqrt (by positivity)]
  ring

/-- For electrons moving away from the wall at ys = 0, the profile φ₊ = 1 − a·exp(−ys/ls), with a = (1 − ps)/(1 − ps·exp(−ws/ls)), satisfies ls·dφ₊/dys + φ₊ = 1. -/
theorem phi_plus_solves_facet_boltzmann_equation (ys ws ls ps : ℝ) (hys : 0 < ys) (hws : 0 < ws) (hls : 0 < ls) (hps : 0 < ps)
    (hne : 1 - ps * exp ((-ws) / ls) ≠ 0) :
    ls * deriv (fun ys ↦ 1 - (1 - ps) / (1 - ps * exp ((-ws) / ls)) * exp ((-ys) / ls)) ys + 1 - (1 - ps) / (1 - ps * exp ((-ws) / ls)) * exp ((-ys) / ls) = 1 := by
  have hder : HasDerivAt (fun ys ↦ 1 - (1 - ps) / (1 - ps * exp ((-ws) / ls)) * exp ((-ys) / ls)) _ ys :=
    (((hasDerivAt_id' _).fun_neg.div_const ls).exp.const_mul ((1 - ps) / (1 - ps * exp ((-ws) / ls)))).const_sub 1
  rw [hder.deriv]
  field_simp
  ring

/-- For electrons moving away from the wall at ys = ws, the profile φ₋ = 1 − a·exp(−(ws − ys)/ls), with a = (1 − ps)/(1 − ps·exp(−ws/ls)), satisfies −ls·dφ₋/dys + φ₋ = 1. -/
theorem phi_minus_solves_facet_boltzmann_equation (ys ws ls ps : ℝ) (hys : 0 < ys) (hws : 0 < ws) (hls : 0 < ls) (hps : 0 < ps)
    (hne : 1 - ps * exp ((-ws) / ls) ≠ 0) :
    (-ls) * deriv (fun ys ↦ 1 - (1 - ps) / (1 - ps * exp ((-ws) / ls)) * exp ((-(ws - ys)) / ls)) ys + 1 - (1 - ps) / (1 - ps * exp ((-ws) / ls)) * exp ((-(ws - ys)) / ls) = 1 := by
  have hder : HasDerivAt (fun ys ↦ 1 - (1 - ps) / (1 - ps * exp ((-ws) / ls)) * exp ((-(ws - ys)) / ls)) _ ys :=
    ((((hasDerivAt_id' _).const_sub ws).fun_neg.div_const ls).exp.const_mul ((1 - ps) / (1 - ps * exp ((-ws) / ls)))).const_sub 1
  rw [hder.deriv]
  field_simp
  ring

/-- The departure of the crossing factor from 1 is 1 − S = (1 − ps)·qs/(1 − ps·qs), where qs is the crossing probability. -/
theorem one_sub_crossing_factor (ps qs : ℝ) (hps : 0 < ps) (hqs : 0 < qs) (hne : 1 - ps * qs ≠ 0) :
    1 - (1 - qs) / (1 - ps * qs) = (1 - ps) * qs / (1 - ps * qs) := by
  grind

/-- At fixed specular fraction ps, the derivative of the crossing factor S with respect to the crossing probability qs is −(1 − ps)/(1 − ps·qs)². -/
theorem crossing_factor_deriv_crossing_probability (ps qs : ℝ) (hps : 0 < ps) (hqs : 0 < qs) (hne : 1 - ps * qs ≠ 0)
    (hne1 : (1 - ps * qs) ^ 2 ≠ 0) :
    deriv (fun qs ↦ (1 - qs) / (1 - ps * qs)) qs = (-(1 - ps)) / (1 - ps * qs) ^ 2 := by
  have hder : HasDerivAt (fun qs ↦ (1 - qs) / (1 - ps * qs)) _ qs :=
    ((hasDerivAt_id' _).const_sub 1).fun_div (((hasDerivAt_id' _).const_mul ps).const_sub 1) hne
  rw [hder.deriv]
  ring

/-- With qs here the fractional conductivity loss, the relative excess resistivity 1/(1 − qs) − 1 equals qs + qs²/(1 − qs). -/
theorem excess_resistivity_from_conductivity_loss (qs : ℝ) (hqs : 0 < qs) (hne : 1 - qs ≠ 0) :
    1 / (1 - qs) - 1 = qs + qs ^ 2 / (1 - qs) := by
  field_simp
  ring

end SidewallScatteringInAMetalLine
